import Mathlib

/-!
# Zone refining in vacuum: impurity profile after one pass

A molten zone of constant length L travels once along a silicon rod in vacuum at constant speed vv. The melt is well mixed, solid and melt have equal density, and impurity atoms do not move in the solid. The feed has uniform impurity concentration Cz, which is also the initial melt concentration. The freezing front is at x, measured from its start; the final zone has not begun to freeze.

CL is the melt concentration, k the constant ratio of crystal to melt concentration at the front, and P the crystal concentration divided by Cz. Evaporation removes e·S·CL atoms per unit time through the free surface S, without return. With rod cross-section A, w = e·S/A, b = w/vv and gs = k + b. J is the integral of CL/Cz from 0 to x, and r is a chosen plateau value of P.
-/

open Real

namespace ZoneRefiningInVacuumImpurityProfile

/-- The melt concentration profile satisfies the impurity balance L·dCL/dx = Cz − gs·CL. -/
theorem melt_profile_satisfies_impurity_balance (k b x L Cz gs CL : ℝ) (hk : 0 < k) (hb : 0 < b) (hx : 0 < x) (hL : 0 < L) (hCz : 0 < Cz)
    (egs : gs = k + b) (eCL : CL = Cz * (1 / gs + (1 - 1 / gs) * exp ((-gs) * x / L))) :
    L * deriv (fun x ↦ Cz * (1 / (k + b) + (1 - 1 / (k + b)) * exp ((-(k + b)) * x / L))) x = Cz - gs * CL := by
  subst eCL egs
  have hder : HasDerivAt (fun x ↦ Cz * (1 / (k + b) + (1 - 1 / (k + b)) * exp ((-(k + b)) * x / L))) _ x :=
    (((((hasDerivAt_id' _).const_mul (-(k + b))).div_const L).exp.const_mul (1 - 1 / (k + b))).const_add (1 / (k + b))).const_mul Cz
  rw [hder.deriv]
  field_simp
  ring

/-- At x = 0 the melt concentration profile has the value Cz, the concentration of the feed. -/
theorem melt_profile_starts_at_feed_concentration (k b L Cz : ℝ) (hk : 0 < k) (hb : 0 < b) (hL : 0 < L) (hCz : 0 < Cz) :
    Cz * (1 / (k + b) + (1 - 1 / (k + b)) * exp ((-(k + b)) * 0 / L)) = Cz := by
  norm_num

/-- Multiplying the melt concentration by k and dividing by the feed concentration gives the relative crystal profile P. -/
theorem crystal_profile_from_melt_profile (k b x L Cz gs CL P : ℝ) (hk : 0 < k) (hb : 0 < b) (hx : 0 < x) (hL : 0 < L)
    (hCz : 0 < Cz) (egs : gs = k + b)
    (eCL : CL = Cz * (1 / gs + (1 - 1 / gs) * exp ((-gs) * x / L)))
    (eP : P = k / gs + k * (1 - 1 / gs) * exp ((-gs) * x / L)) :
    k * CL / Cz = P := by
  subst eP eCL egs
  field_simp

/-- The derivative of the relative crystal concentration with respect to position x is k(1 − gs)/L · exp(−gs·x/L). -/
theorem crystal_profile_slope (k b x L gs : ℝ) (hk : 0 < k) (hb : 0 < b) (hx : 0 < x) (hL : 0 < L) (egs : gs = k + b) :
    deriv (fun x ↦ k / (k + b) + k * (1 - 1 / (k + b)) * exp ((-(k + b)) * x / L)) x = k * (1 - gs) / L * exp ((-gs) * x / L) := by
  subst egs
  have hder : HasDerivAt (fun x ↦ k / (k + b) + k * (1 - 1 / (k + b)) * exp ((-(k + b)) * x / L)) _ x :=
    ((((hasDerivAt_id' _).const_mul (-(k + b))).div_const L).exp.const_mul (k * (1 - 1 / (k + b)))).const_add (k / (k + b))
  rw [hder.deriv]
  field_simp
  ring

/-- With b = 0, the relative crystal profile becomes 1 − (1 − k)·exp(−k·x/L). -/
theorem crystal_profile_without_evaporation (k x L : ℝ) (hk : 0 < k) (hx : 0 < x) (hL : 0 < L) (hne : k + 0 ≠ 0) :
    k / (k + 0) + k * (1 - 1 / (k + 0)) * exp ((-(k + 0)) * x / L) = 1 - (1 - k) * exp ((-k) * x / L) := by
  field_simp
  ring

/-- The impurity amounts in the crystal, in the vapour and in the molten zone add up to the amount contained in a length x + L of feed. Each amount is expressed as the length of feed that contains it. -/
theorem crystal_vapour_and_melt_impurity_sum_to_supply (k b x L Cz gs CL J : ℝ) (hk : 0 < k) (hb : 0 < b) (hx : 0 < x) (hL : 0 < L)
    (hCz : 0 < Cz) (egs : gs = k + b)
    (eCL : CL = Cz * (1 / gs + (1 - 1 / gs) * exp ((-gs) * x / L)))
    (eJ : J = x / gs + (1 - 1 / gs) * L / gs * (1 - exp ((-gs) * x / L))) :
    k * J + b * J + L * CL / Cz = x + L := by
  subst eJ eCL egs
  field_simp
  ring

/-- The derivative of the plateau ratio k·vv/(k·vv + w) with respect to the travel speed vv is k·w/(k·vv + w)². -/
theorem plateau_ratio_derivative_wrt_speed (k w vv : ℝ) (hk : 0 < k) (hw : 0 < w) (hvv : 0 < vv) :
    deriv (fun vv ↦ k * vv / (k * vv + w)) vv = k * w / (k * vv + w) ^ 2 := by
  have hder : HasDerivAt (fun vv ↦ k * vv / (k * vv + w)) _ vv :=
    ((hasDerivAt_id' _).const_mul k).fun_div (((hasDerivAt_id' _).const_mul k).add_const w) (by positivity)
  rw [hder.deriv]
  ring

/-- If b equals k(1 − r)/r, the plateau ratio k/(k + b) of crystal to feed concentration is r. -/
theorem evaporation_term_for_chosen_plateau_ratio (k r : ℝ) (hk : 0 < k) (hr : 0 < r) (hne : k + k * (1 - r) / r ≠ 0) :
    k / (k + k * (1 - r) / r) = r := by
  field_simp
  ring

end ZoneRefiningInVacuumImpurityProfile
